import Mathlib

/-!
# Hysteresis of linear charge traps under a triangular gate sweep

Transistor interface traps hold excess electron charge Q per area, obeying ts·dQ/dt + Q = Bs·v, with relaxation time ts and equilibrium charge per volt and area Bs. The gate voltage v sweeps triangularly between −As and As in a steady cycle at rate rs = As/(u·ts); u is the period divided by 4·ts, and t is time since the lower turning point. Qt (versus time) and Qup (versus voltage) denote Q on the rising branch, Qdn on the falling branch. Q shifts the threshold voltage by Q/Cs, where Cs is the dielectric capacitance per area; bs = Bs/Cs and fu = (1−sech u)/u. B0 and t0 are Bs and ts without self-screening. Qs is trapped charge or gate voltage, as indicated. The loop's voltage width Ws, at the current flowing for v=0 and Q=0, obeys the width equation (1−bs)·Ws = (2·As·bs/u)·(1−exp(u·Ws/(2·As))/cosh u), taken as given.
-/

open Real

namespace HysteresisOfLinearChargeTrapsUnder

/-- A trapped charge Qs relaxing with time t0 towards the screened value B0·(v − Qs/Cs) changes at the same rate as one relaxing with time t0/(1 + B0/Cs) towards B0·v/(1 + B0/Cs). -/
theorem self_screening_rescales_response_and_relaxation_time (Cs B0 t0 v Qs : ℝ) (hCs : 0 < Cs) (hB0 : 0 < B0) (ht0 : 0 < t0) :
    (B0 * (v - Qs / Cs) - Qs) / t0 = (B0 / (1 + B0 / Cs) * v - Qs) / (t0 / (1 + B0 / Cs)) := by
  field_simp
  ring

/-- The charge Qt, a term linear in time plus a decaying exponential, satisfies the relaxation equation for the rising gate voltage −As + rs·t. -/
theorem rising_charge_solves_relaxation_equation_in_time (t ts As Bs u rs Qt : ℝ) (ht : 0 < t) (hts : 0 < ts) (hAs : 0 < As) (hBs : 0 < Bs)
    (hu : 0 < u) (ers : rs = As / (u * ts))
    (eQt : Qt = Bs * ((-As) + rs * t - rs * ts) + 2 * Bs * rs * ts / (1 + exp ((-2) * u)) * exp ((-t) / ts)) :
    ts * deriv (fun t ↦ Bs * ((-As) + As / (u * ts) * t - As / (u * ts) * ts) + 2 * Bs * (As / (u * ts)) * ts / (1 + exp ((-2) * u)) * exp ((-t) / ts)) t + Qt = Bs * ((-As) + rs * t) := by
  subst eQt ers
  have hder : HasDerivAt (fun t ↦ Bs * ((-As) + As / (u * ts) * t - As / (u * ts) * ts) + 2 * Bs * (As / (u * ts)) * ts / (1 + exp ((-2) * u)) * exp ((-t) / ts)) _ t :=
    (((((hasDerivAt_id' _).const_mul (As / (u * ts))).const_add (-As)).sub_const (As / (u * ts) * ts)).const_mul Bs).fun_add (((hasDerivAt_id' _).fun_neg.div_const ts).exp.const_mul (2 * Bs * (As / (u * ts)) * ts / (1 + exp ((-2) * u))))
  rw [hder.deriv]
  field_simp
  ring

/-- The rising branch satisfies rs·ts·dQup/dv + Qup = Bs·v, the relaxation equation for a gate voltage rising at rate rs. -/
theorem rising_branch_solves_relaxation_equation_in_voltage (ts As Bs u v Qup rs : ℝ) (hts : 0 < ts) (hAs : 0 < As) (hBs : 0 < Bs) (hu : 0 < u)
    (eQup : Qup = Bs * (v - As / u * (1 - exp ((-u) * v / As) / cosh u)))
    (ers : rs = As / (u * ts)) :
    rs * ts * deriv (fun v ↦ Bs * (v - As / u * (1 - exp ((-u) * v / As) / cosh u))) v + Qup = Bs * v := by
  subst ers eQup
  have hder : HasDerivAt (fun v ↦ Bs * (v - As / u * (1 - exp ((-u) * v / As) / cosh u))) _ v :=
    ((hasDerivAt_id' _).fun_sub ((((((hasDerivAt_id' _).const_mul (-u)).div_const As).exp.div_const (cosh u)).const_sub 1).const_mul (As / u))).const_mul Bs
  rw [hder.deriv]
  field_simp
  ring

/-- The trapped charge on the falling branch at a gate voltage, here called Qs, is the negative of that on the rising branch at the gate voltage −Qs. -/
theorem falling_branch_is_point_reflection_of_rising_branch (As Bs u Qs : ℝ) (hAs : 0 < As) (hBs : 0 < Bs) (hu : 0 < u) :
    Bs * (Qs + As / u * (1 - exp (u * Qs / As) / cosh u)) = -(Bs * ((-Qs) - As / u * (1 - exp ((-u) * (-Qs) / As) / cosh u))) := by
  ring

/-- The falling branch satisfies −rs·ts·dQdn/dv + Qdn = Bs·v, the relaxation equation for a gate voltage falling at rate rs. -/
theorem falling_branch_solves_relaxation_equation_in_voltage (ts As Bs u v Qdn rs : ℝ) (hts : 0 < ts) (hAs : 0 < As) (hBs : 0 < Bs) (hu : 0 < u)
    (eQdn : Qdn = Bs * (v + As / u * (1 - exp (u * v / As) / cosh u)))
    (ers : rs = As / (u * ts)) :
    (-rs) * ts * deriv (fun v ↦ Bs * (v + As / u * (1 - exp (u * v / As) / cosh u))) v + Qdn = Bs * v := by
  subst ers eQdn
  have hder : HasDerivAt (fun v ↦ Bs * (v + As / u * (1 - exp (u * v / As) / cosh u))) _ v :=
    ((hasDerivAt_id' _).fun_add ((((((hasDerivAt_id' _).const_mul u).div_const As).exp.div_const (cosh u)).const_sub 1).const_mul (As / u))).const_mul Bs
  rw [hder.deriv]
  field_simp
  ring

/-- At gate voltage v, the trapped charge on the falling branch minus that on the rising branch is (2·As·Bs/u)·(1 − cosh(u·v/As)/cosh u). -/
theorem loop_opening_at_gate_voltage (As Bs u v Qdn Qup : ℝ) (hAs : 0 < As) (hBs : 0 < Bs) (hu : 0 < u)
    (eQdn : Qdn = Bs * (v + As / u * (1 - exp (u * v / As) / cosh u)))
    (eQup : Qup = Bs * (v - As / u * (1 - exp ((-u) * v / As) / cosh u))) :
    Qdn - Qup = 2 * As * Bs / u * (1 - cosh (u * v / As) / cosh u) := by
  subst eQup eQdn
  simp only [Real.sinh_eq, Real.cosh_eq, Real.tanh_eq_sinh_div_cosh]
  field_simp
  ring

/-- The falling and rising branches have the same trapped charge at the gate voltage As. -/
theorem branches_meet_at_upper_turning_point (As Bs u : ℝ) (hAs : 0 < As) (hBs : 0 < Bs) (hu : 0 < u) :
    Bs * (As + As / u * (1 - exp (u * As / As) / cosh u)) = Bs * (As - As / u * (1 - exp ((-u) * As / As) / cosh u)) := by
  simp only [Real.sinh_eq, Real.cosh_eq, Real.tanh_eq_sinh_div_cosh]
  field_simp
  ring

/-- The midpoint hysteresis, the falling-branch charge minus the rising-branch charge at v = 0 divided by Cs, equals 2·As·(Bs/Cs)·fu. -/
theorem midpoint_hysteresis_formula (As Bs Cs u fu : ℝ) (hAs : 0 < As) (hBs : 0 < Bs) (hCs : 0 < Cs) (hu : 0 < u)
    (efu : fu = (1 - 1 / cosh u) / u) :
    (Bs * (0 + As / u * (1 - exp (u * 0 / As) / cosh u)) - Bs * (0 - As / u * (1 - exp ((-u) * 0 / As) / cosh u))) / Cs = 2 * As * Bs / Cs * fu := by
  subst efu
  simp
  ring

/-- For u > 0, the derivative of the hysteresis factor (1 − sech u)/u with respect to the scaled period u is (u·sinh u − cosh u·(cosh u − 1))/(u²·cosh² u). -/
theorem derivative_of_hysteresis_factor_in_scaled_period (u : ℝ) (hu : 0 < u) :
    deriv (fun u ↦ (1 - 1 / cosh u) / u) u = (u * sinh u - cosh u * (cosh u - 1)) / (u ^ 2 * (cosh u) ^ 2) := by
  have hder : HasDerivAt (fun u ↦ (1 - 1 / cosh u) / u) _ u :=
    (((hasDerivAt_const _ 1).fun_div (hasDerivAt_id' _).cosh (by positivity)).const_sub 1).fun_div (hasDerivAt_id' _) (by positivity)
  rw [hder.deriv]
  field_simp
  ring

/-- At Ws = 0, the right side of the width equation equals the midpoint hysteresis 2·As·bs·fu. -/
theorem width_equation_right_side_at_zero_width (As u bs fu : ℝ) (hAs : 0 < As) (hu : 0 < u) (hbs : 0 < bs)
    (efu : fu = (1 - 1 / cosh u) / u) :
    2 * As * bs / u * (1 - exp (u * 0 / (2 * As)) / cosh u) = 2 * As * bs * fu := by
  subst efu
  simp
  ring

/-- The derivative of the right side of the width equation with respect to Ws is −bs·exp(u·Ws/(2·As))/cosh u. -/
theorem derivative_of_width_equation_right_side (As u Ws bs : ℝ) (hAs : 0 < As) (hu : 0 < u) (hWs : 0 < Ws) (hbs : 0 < bs) :
    deriv (fun Ws ↦ 2 * As * bs / u * (1 - exp (u * Ws / (2 * As)) / cosh u)) Ws = (-bs) * exp (u * Ws / (2 * As)) / cosh u := by
  have hder : HasDerivAt (fun Ws ↦ 2 * As * bs / u * (1 - exp (u * Ws / (2 * As)) / cosh u)) _ Ws :=
    (((((hasDerivAt_id' _).const_mul u).div_const (2 * As)).exp.div_const (cosh u)).const_sub 1).const_mul (2 * As * bs / u)
  rw [hder.deriv]
  field_simp

/-- At Ws = 2·As, the right side of the width equation equals −(2·As·bs/u)·tanh u. -/
theorem width_equation_right_side_at_full_sweep_width (As u bs : ℝ) (hAs : 0 < As) (hu : 0 < u) (hbs : 0 < bs) :
    2 * As * bs / u * (1 - exp (u * (2 * As) / (2 * As)) / cosh u) = (-2) * As * bs / u * tanh u := by
  simp only [Real.sinh_eq, Real.cosh_eq, Real.tanh_eq_sinh_div_cosh]
  field_simp
  ring

end HysteresisOfLinearChargeTrapsUnder
